import Mathlib

/-!
# Seed inhibition and polarisation fatigue in a ferroelectric film

A ferroelectric film consists of isolated regions of equal area. Before cycling, the number of nucleation seeds in a region is Poisson distributed with mean m. The variable x is the number of switching cycles divided by a constant number of cycles N₀. Each active seed is inhibited independently at unit rate in x; inhibited seeds do not recover and no new seeds form. With Pₖ(x) the probability that a region has k active seeds, the generating function Σₖ Pₖ(x) zᵏ is exp(m(z − 1)exp(−x)), where z is its auxiliary variable. A region with at least one active seed reverses completely and contributes a fixed polarisation; a region with none is frozen. The expected switchable polarisation, normalised to the uncycled film, is (1 − exp(−m exp(−x)))/(1 − exp(−m)).
-/

open Real

namespace SeedInhibitionAndPolarisationFatigueIn

/-- The generating function G = exp(m(z − 1)exp(−x)) of the active seed number satisfies ∂G/∂x = (1 − z) ∂G/∂z. -/
theorem seed_generating_function_satisfies_evolution_equation (m x z : ℝ) (hm : 0 < m) (hx : 0 < x) (hz : 0 < z) :
    deriv (fun x ↦ exp (m * (z - 1) * exp (-x))) x = (1 - z) * deriv (fun z ↦ exp (m * (z - 1) * exp (-x))) z := by
  have hder1 : HasDerivAt (fun x ↦ exp (m * (z - 1) * exp (-x))) _ x :=
    ((hasDerivAt_id' _).fun_neg.exp.const_mul (m * (z - 1))).exp
  have hder2 : HasDerivAt (fun z ↦ exp (m * (z - 1) * exp (-x))) _ z :=
    ((((hasDerivAt_id' _).sub_const 1).const_mul m).mul_const (exp (-x))).exp
  rw [hder1.deriv, hder2.deriv]
  ring

/-- At x = 0 the generating function equals exp(m(z − 1)), that of the initial Poisson distribution with mean m. -/
theorem seed_generating_function_at_zero_cycles (m z : ℝ) (hm : 0 < m) (hz : 0 < z) :
    exp (m * (z - 1) * exp (-0)) = exp (m * (z - 1)) := by
  norm_num

/-- The derivative of the normalised switchable polarisation with respect to x is −a exp(−a)/(1 − exp(−m)), where a = m exp(−x) is the mean number of active seeds left per region. -/
theorem deriv_normalised_polarisation (m x : ℝ) (hm : 0 < m) (hx : 0 < x) (hne : 1 - exp (-m) ≠ 0) :
    deriv (fun x ↦ (1 - exp ((-m) * exp (-x))) / (1 - exp (-m))) x = (-m) * exp (-x) * exp ((-m) * exp (-x)) / (1 - exp (-m)) := by
  have hder : HasDerivAt (fun x ↦ (1 - exp ((-m) * exp (-x))) / (1 - exp (-m))) _ x :=
    (((hasDerivAt_id' _).fun_neg.exp.const_mul (-m)).exp.const_sub 1).div_const (1 - exp (-m))
  rw [hder.deriv]
  ring

end SeedInhibitionAndPolarisationFatigueIn
